import Mathlib

/-!
# Logarithmic slopes of a field-driven hopping current

Independent, dilute charge carriers hop by thermal activation between nearest-neighbour traps in a dielectric film with a uniform electric field. The traps lie in planes perpendicular to the field, and each barrier top stays halfway between two traps. The current density is then proportional to exp(−Es/th) · sinh(q·a·f/(2·th)), with a prefactor taken as independent of field and temperature.

Here q is the elementary charge, a the distance between adjacent trap planes, f the magnitude of the electric field, and Es the barrier height at zero field. The thermal energy th is the Boltzmann constant times the temperature, and b = 1/th is its inverse. The constant logarithm of the prefactor is left out of the differentiated expressions.
-/

open Real

namespace LogarithmicSlopesOfAFieldDriven

/-- The derivative with respect to the field of the logarithm of the current's field-dependent factor, sinh(q·a·f/(2·th)), is q·a/(2·th) times the hyperbolic cotangent of q·a·f/(2·th). -/
theorem log_current_slope_in_field (q a th f : ℝ) (hq : 0 < q) (ha : 0 < a) (hth : 0 < th) (hf : 0 < f) :
    deriv (fun f ↦ log (sinh (q * a * f / (2 * th)))) f = q * a / (2 * th) * cosh (q * a * f / (2 * th)) / sinh (q * a * f / (2 * th)) := by
  have hder : HasDerivAt (fun f ↦ log (sinh (q * a * f / (2 * th)))) _ f :=
    (((hasDerivAt_id' _).const_mul (q * a)).div_const (2 * th)).sinh.log (by positivity)
  rw [hder.deriv]
  ring

/-- The apparent activation energy, which is minus the derivative of the logarithm of the current with respect to b at fixed field, equals the zero-field barrier Es minus q·a·f/2 times the hyperbolic cotangent of b·q·a·f/2. -/
theorem apparent_activation_energy_at_fixed_field (q a Es f b : ℝ) (hq : 0 < q) (ha : 0 < a) (hEs : 0 < Es) (hf : 0 < f) (hb : 0 < b) :
    -deriv (fun b ↦ (-b) * Es + log (sinh (b * q * a * f / 2))) b = Es - q * a * f / 2 * cosh (b * q * a * f / 2) / sinh (b * q * a * f / 2) := by
  have hder : HasDerivAt (fun b ↦ (-b) * Es + log (sinh (b * q * a * f / 2))) _ b :=
    ((hasDerivAt_id' _).fun_neg.mul_const Es).fun_add ((((((hasDerivAt_id' _).mul_const q).mul_const a).mul_const f).div_const 2).sinh.log (by positivity))
  rw [hder.deriv]
  ring

end LogarithmicSlopesOfAFieldDriven
